import Mathlib

/-!
# Oxygen flux and repair front in an oxide film

An oxide film with immobile oxygen vacancies of uniform density N is annealed in oxygen. Neutral mobile oxygen enters at the surface and fills the vacancies, one atom each, at a sharp front where its density is zero. The change of the mobile oxygen stored in the repaired layer is neglected.

x is the depth of the front below the surface, dd the diffusivity of mobile oxygen, and Csurf its density at the surface, inside the film. The net flux into the film is q · (ss − Csurf), where q is the exchange coefficient (a velocity) and ss the mobile density at which net exchange vanishes. dd, q and ss are constant.

For a front that starts at the surface at time t = 0, the depth is dd/q · (√(1 + 2·q²·τ/dd) − 1), with τ = ss·t/N.
-/

open Real

namespace OxygenFluxAndRepairFrontIn

/-- For the surface density Csurf = ss·q·x/(dd + q·x), the net exchange flux through the surface equals the diffusion flux through the repaired layer. -/
theorem surface_flux_eq_diffusion_flux (x dd q ss Csurf : ℝ) (hx : 0 < x) (hdd : 0 < dd) (hq : 0 < q) (hss : 0 < ss)
    (eCsurf : Csurf = ss * q * x / (dd + q * x)) :
    q * (ss - Csurf) = dd * Csurf / x := by
  subst eCsurf
  field_simp
  ring

/-- For the same surface density, the diffusion flux through the repaired layer equals ss divided by the sum of the surface resistance 1/q and the layer resistance x/dd. -/
theorem diffusion_flux_eq_series_resistance_form (x dd q ss Csurf : ℝ) (hx : 0 < x) (hdd : 0 < dd) (hq : 0 < q) (hss : 0 < ss)
    (eCsurf : Csurf = ss * q * x / (dd + q * x)) :
    dd * Csurf / x = ss / (1 / q + x / dd) := by
  subst eCsurf
  field_simp

/-- At τ = 4·dd/q², the formula for the front depth gives 2·dd/q. -/
theorem front_depth_at_tau_eq_four_dd_div_q_sq (dd q : ℝ) (hdd : 0 < dd) (hq : 0 < q) :
    dd / q * (√(1 + 2 * q ^ 2 * (4 * dd / q ^ 2) / dd) - 1) = 2 * dd / q := by
  field_simp
  ring

end OxygenFluxAndRepairFrontIn
